import Mathlib

/-!
# Coulostatic relaxation with charge transfer and diffusion

An electrode is charged and left at open circuit. Its double layer, of constant capacitance C per area, discharges through a charge-transfer reaction with planar, semi-infinite diffusion. The charge-transfer current density (anodic positive), divided by the exchange current density, is taken as (1 + v)·exp(b·y) − (1 + w)·exp(−(1 − b)·y). Here y = nFη/(RT) is the scaled overpotential, η the overpotential, b the anodic transfer coefficient, and v and w the relative changes of the reduced and oxidized species' surface concentrations from their bulk values. For a metal of fixed activity, v = 0.

In the linearized model, the Laplace transform of η(t)/η(0) is 1/(s + 1/(t_c + √(t_d/s))), with p = √s. Here t_c is C times the charge-transfer resistance, and √(t_d/s) is C times the diffusion impedance. The ratio t_d/t_c = 9/2 is assumed, and k = 3/(2√t_d), so t_c = 1/(2k²).
-/

open Real

namespace CoulostaticRelaxationWithChargeTransferAnd

/-- With both surface concentrations at their bulk values, the derivative of the scaled charge-transfer current density with respect to the scaled overpotential y is 1 at y = 0. -/
theorem deriv_charge_transfer_current_wrt_overpotential (b : ℝ) (hb : 0 < b) :
    deriv (fun y ↦ (1 + 0) * exp (b * y) - (1 + 0) * exp ((-(1 - b)) * y)) 0 = 1 := by
  have hder : HasDerivAt (fun y ↦ (1 + 0) * exp (b * y) - (1 + 0) * exp ((-(1 - b)) * y)) _ 0 :=
    (((hasDerivAt_id' _).const_mul b).exp.const_mul (1 + 0)).fun_sub (((hasDerivAt_id' _).const_mul (-(1 - b))).exp.const_mul (1 + 0))
  rw [hder.deriv]
  norm_num

/-- At zero overpotential and v = 0, the derivative of the scaled charge-transfer current density with respect to the relative concentration change w of the oxidized species is −1 at w = 0. -/
theorem deriv_charge_transfer_current_wrt_oxidized_change (b : ℝ) (hb : 0 < b) :
    deriv (fun w ↦ (1 + 0) * exp (b * 0) - (1 + w) * exp ((-(1 - b)) * 0)) 0 = -1 := by
  have hder : HasDerivAt (fun w ↦ (1 + 0) * exp (b * 0) - (1 + w) * exp ((-(1 - b)) * 0)) _ 0 :=
    (((hasDerivAt_id' _).const_add 1).mul_const (exp ((-(1 - b)) * 0))).const_sub ((1 + 0) * exp (b * 0))
  rw [hder.deriv]
  norm_num

/-- At zero overpotential and w = 0, the derivative of the scaled charge-transfer current density with respect to the relative concentration change v of the reduced species is 1 at v = 0. -/
theorem deriv_charge_transfer_current_wrt_reduced_change (b : ℝ) (hb : 0 < b) :
    deriv (fun v ↦ (1 + v) * exp (b * 0) - (1 + 0) * exp ((-(1 - b)) * 0)) 0 = 1 := by
  have hder : HasDerivAt (fun v ↦ (1 + v) * exp (b * 0) - (1 + 0) * exp ((-(1 - b)) * 0)) _ 0 :=
    (((hasDerivAt_id' _).const_add 1).mul_const (exp (b * 0))).sub_const ((1 + 0) * exp ((-(1 - b)) * 0))
  rw [hder.deriv]
  norm_num

/-- For t_d/t_c = 9/2, the expression for the Laplace transform of η(t)/η(0) equals the difference of two partial fractions in p = √s, with denominators p(p + k) and p(p + 2k). -/
theorem overpotential_transform_partial_fractions (p k : ℝ) (hp : 0 < p) (hk : 0 < k) :
    1 / (p ^ 2 + 1 / (1 / (2 * k ^ 2) + 3 / (2 * k * p))) = 2 / (p * (p + k)) - 1 / (p * (p + 2 * k)) := by
  field_simp
  ring

end CoulostaticRelaxationWithChargeTransferAnd
